import Mathlib

/-!
# Dopant vapour pressure in a leaky box with a glass source and wafers

A glass source gives off a dopant vapour in a box; wafers take up part of it and part leaks out through a gap. The vapour is a single species at one common partial pressure. The constant conductances gs (source), gw (all wafers together) and gl (leak) are flows in molecules per unit time divided by the driving pressure difference. ps is the constant partial pressure at which the glass neither gains nor loses vapour. The back-pressure of the wafers is zero or, where it appears, pw; the dopant pressure outside is zero or, where it appears, pe. For the start-up, the vapour is a well-mixed ideal gas, vb is the box volume, th is the Boltzmann constant times the temperature, and tm is the time since emission began in a box free of dopant.
-/

open Real

namespace DopantVapourPressureInALeaky

/-- The derivative of the logarithm of the steady pressure with respect to the logarithm of the leak conductance is minus the leak's share of the total conductance. -/
theorem log_sensitivity_of_steady_pressure_to_leak (gs gw gl ps : ℝ) (hgs : 0 < gs) (hgw : 0 < gw) (hgl : 0 < gl) (hps : 0 < ps) :
    gl * deriv (fun gl ↦ log (ps * gs / (gs + gw + gl))) gl = (-gl) / (gs + gw + gl) := by
  have hder : HasDerivAt (fun gl ↦ log (ps * gs / (gs + gw + gl))) _ gl :=
    ((hasDerivAt_const _ (ps * gs)).fun_div ((hasDerivAt_id' _).const_add (gs + gw)) (by positivity)).log (by positivity)
  rw [hder.deriv]
  field_simp
  ring

/-- The start-up pressure, which contains a decaying exponential in time, satisfies the molecule balance: the rate of change of the number of dopant molecules in the gas equals emission minus total removal by recapture, wafer uptake and leakage. -/
theorem startup_pressure_satisfies_molecule_balance (gs gw gl ps vb th tm : ℝ) (hgs : 0 < gs) (hgw : 0 < gw) (hgl : 0 < gl) (hps : 0 < ps)
    (hvb : 0 < vb) (hth : 0 < th) (htm : 0 < tm) :
    vb / th * deriv (fun tm ↦ ps * gs / (gs + gw + gl) * (1 - exp ((-(gs + gw + gl)) * th * tm / vb))) tm = gs * ps - (gs + gw + gl) * ps * gs / (gs + gw + gl) * (1 - exp ((-(gs + gw + gl)) * th * tm / vb)) := by
  have hder : HasDerivAt (fun tm ↦ ps * gs / (gs + gw + gl) * (1 - exp ((-(gs + gw + gl)) * th * tm / vb))) _ tm :=
    ((((hasDerivAt_id' _).const_mul ((-(gs + gw + gl)) * th)).div_const vb).exp.const_sub 1).const_mul (ps * gs / (gs + gw + gl))
  rw [hder.deriv]
  field_simp
  ring

/-- The derivative of the logarithm of the steady pressure with respect to the logarithm of the wafer conductance is minus the wafers' share of the total conductance. -/
theorem log_sensitivity_of_steady_pressure_to_wafer_uptake (gs gw gl ps : ℝ) (hgs : 0 < gs) (hgw : 0 < gw) (hgl : 0 < gl) (hps : 0 < ps) :
    gw * deriv (fun gw ↦ log (ps * gs / (gs + gw + gl))) gw = (-gw) / (gs + gw + gl) := by
  have hder : HasDerivAt (fun gw ↦ log (ps * gs / (gs + gw + gl))) _ gw :=
    ((hasDerivAt_const _ (ps * gs)).fun_div (((hasDerivAt_id' _).const_add gs).add_const gl) (by positivity)).log (by positivity)
  rw [hder.deriv]
  field_simp
  ring

/-- The derivative of the logarithm of the steady pressure with respect to the logarithm of the source conductance is the combined share of wafers and leak in the total conductance. -/
theorem log_sensitivity_of_steady_pressure_to_source (gs gw gl ps : ℝ) (hgs : 0 < gs) (hgw : 0 < gw) (hgl : 0 < gl) (hps : 0 < ps) :
    gs * deriv (fun gs ↦ log (ps * gs / (gs + gw + gl))) gs = (gw + gl) / (gs + gw + gl) := by
  have hder : HasDerivAt (fun gs ↦ log (ps * gs / (gs + gw + gl))) _ gs :=
    (((hasDerivAt_id' _).const_mul ps).fun_div (((hasDerivAt_id' _).add_const gw).add_const gl) (by positivity)).log (by positivity)
  rw [hder.deriv]
  field_simp
  ring

/-- With a constant back-pressure at the wafers, the derivative of the logarithm of the steady pressure with respect to the logarithm of the leak conductance is minus the leak's share of the total conductance. -/
theorem log_sensitivity_to_leak_with_wafer_back_pressure (gs gw gl ps pw : ℝ) (hgs : 0 < gs) (hgw : 0 < gw) (hgl : 0 < gl) (hps : 0 < ps)
    (hpw : 0 < pw) :
    gl * deriv (fun gl ↦ log ((gs * ps + gw * pw) / (gs + gw + gl))) gl = (-gl) / (gs + gw + gl) := by
  have hder : HasDerivAt (fun gl ↦ log ((gs * ps + gw * pw) / (gs + gw + gl))) _ gl :=
    ((hasDerivAt_const _ (gs * ps + gw * pw)).fun_div ((hasDerivAt_id' _).const_add (gs + gw)) (by positivity)).log (by positivity)
  rw [hder.deriv]
  field_simp
  ring

/-- With dopant vapour at constant pressure outside, the derivative of the steady pressure with respect to the logarithm of the leak conductance is the leak's share of the total conductance times the exterior pressure minus the steady pressure in the box. -/
theorem pressure_response_to_leak_with_exterior_vapour (gs gw gl ps pe : ℝ) (hgs : 0 < gs) (hgw : 0 < gw) (hgl : 0 < gl) (hps : 0 < ps)
    (hpe : 0 < pe) :
    gl * deriv (fun gl ↦ (gs * ps + gl * pe) / (gs + gw + gl)) gl = gl * (pe - (gs * ps + gl * pe) / (gs + gw + gl)) / (gs + gw + gl) := by
  have hder : HasDerivAt (fun gl ↦ (gs * ps + gl * pe) / (gs + gw + gl)) _ gl :=
    (((hasDerivAt_id' _).mul_const pe).const_add (gs * ps)).fun_div ((hasDerivAt_id' _).const_add (gs + gw)) (by positivity)
  rw [hder.deriv]
  field_simp

end DopantVapourPressureInALeaky
